import Mathlib

/-!
# Exact and continuum pair counts on a square grid of gates

Gates sit on a square grid with unit pitch, n along each side, so that there are n² gates in all. The Manhattan distance between two gates, in gate pitches, is l. For 1 ≤ l ≤ n, the number of gate pairs at distance l, each pair counted once, is A = l³/3 − 2nl² + 2n²l − l/3. If the gates are instead spread uniformly over a square of side n, the sum over positions becomes an integral and gives G = l³/3 − 2nl² + 2n²l, the number of pairs per unit of distance at l. Both formulas are taken as premises, with l and n treated as positive real numbers.
-/

open Real

namespace ExactAndContinuumPairCountsOn

/-- The continuum pair count minus the exact pair count, multiplied by l² − 6nl + 6n², equals the continuum pair count. -/
theorem pair_count_gap_mul_factor_eq_continuum_count (l n A G : ℝ) (hl : 0 < l) (hn : 0 < n)
    (eA : A = l ^ 3 / 3 - 2 * n * l ^ 2 + 2 * n ^ 2 * l - l / 3)
    (eG : G = l ^ 3 / 3 - 2 * n * l ^ 2 + 2 * n ^ 2 * l) :
    (G - A) * (l ^ 2 - 6 * n * l + 6 * n ^ 2) = G := by
  subst eG eA
  ring

/-- At a distance equal to the side length, l = n, the factor l² − 6nl + 6n² equals the number of gates n². -/
theorem gap_factor_at_side_length_eq_gate_count (n : ℝ) (hn : 0 < n) :
    n ^ 2 - 6 * n * n + 6 * n ^ 2 = n ^ 2 := by
  ring

end ExactAndContinuumPairCountsOn
